import Mathlib

/-!
# The quadratic behind the uncertainty bound for the quadratures of a field mode

A single mode of the electromagnetic field is quantized as a harmonic oscillator with [a, a†] = 1. Its quadratures X₁ = (a + a†)/2 and X₂ = (a − a†)/(2i) obey [X₁, X₂] = i/2. In a normalized state ψ with finite variances, v1 denotes the variance (ΔX₁)² and v2 the variance (ΔX₂)²; both are assumed positive. With δXₖ = Xₖ − ⟨Xₖ⟩ and a real parameter s, the squared norm of (δX₁ + i s δX₂)ψ equals v1 + s²·v2 − s/2. This expression is taken as the starting point. Its nonnegativity at s = 1/(4·v2) leads to the bound ΔX₁ΔX₂ ≥ 1/4. The theorems establish two steps toward that bound: the expression is stationary at this s, and its value there is v1 − 1/(16·v2).
-/

open Real

namespace TheQuadraticBehindTheUncertaintyBound

/-- For positive quadrature variances v1 and v2, the derivative of the squared-norm expression v1 + s²·v2 − s/2 with respect to s vanishes at s = 1/(4·v2). -/
theorem squared_norm_deriv_vanishes_at_inv_four_variance (v1 v2 : ℝ) (hv1 : 0 < v1) (hv2 : 0 < v2) :
    deriv (fun s ↦ v1 + s ^ 2 * v2 - s / 2) (1 / (4 * v2)) = 0 := by
  have hder : HasDerivAt (fun s ↦ v1 + s ^ 2 * v2 - s / 2) _ (1 / (4 * v2)) :=
    ((((hasDerivAt_id' _).fun_pow 2).mul_const v2).const_add v1).fun_sub ((hasDerivAt_id' _).div_const 2)
  rw [hder.deriv]
  grind

/-- For positive quadrature variances v1 and v2, the squared-norm expression v1 + s²·v2 − s/2 takes the value v1 − 1/(16·v2) at s = 1/(4·v2). -/
theorem squared_norm_value_at_stationary_point (v1 v2 : ℝ) (hv1 : 0 < v1) (hv2 : 0 < v2) :
    v1 + (1 / (4 * v2)) ^ 2 * v2 - 1 / (4 * v2) / 2 = v1 - 1 / (16 * v2) := by
  field_simp
  ring

end TheQuadraticBehindTheUncertaintyBound
